import Mathlib

/-!
# Crossing point and capture barrier for hole capture at an oxide defect

A defect in silica captures a hole from a reservoir. State 1 is the neutral defect plus a hole at the Fermi level of the reservoir, and state 2 is the positive defect. Their energies along a scaled, dimensionless coordinate q are modelled as parabolas of equal curvature with minima at q = 0 and q = 1: V₁ = Rl·q² and V₂ = Rl·(q − 1)² + Dl. Here Rl > 0 is the relaxation energy, and Dl is the minimum energy of state 2 minus that of state 1. The coordinate qx is (Rl + Dl)/(2·Rl). The energy ec is (Rl + Dl)²/(4·Rl), which is the classical barrier for capture, from state 1 to state 2, when |Dl| < Rl.
-/

open Real

namespace CrossingPointAndCaptureBarrierFor

/-- At the coordinate qx = (Rl + Dl)/(2·Rl), the energy curves of the neutral and the positive state have the same value. -/
theorem state_energies_equal_at_crossing_coordinate (Rl Dl qx : ℝ) (hRl : 0 < Rl) (eqx : qx = (Rl + Dl) / (2 * Rl)) :
    Rl * qx ^ 2 = Rl * (qx - 1) ^ 2 + Dl := by
  subst eqx
  field_simp
  ring

/-- The energy of state 1 at the coordinate qx, measured from the minimum of state 1, equals ec = (Rl + Dl)²/(4·Rl). -/
theorem state_one_energy_at_crossing_eq_capture_barrier (Rl Dl ec qx : ℝ) (hRl : 0 < Rl) (eec : ec = (Rl + Dl) ^ 2 / (4 * Rl))
    (eqx : qx = (Rl + Dl) / (2 * Rl)) :
    Rl * qx ^ 2 = ec := by
  subst eqx eec
  field_simp
  ring

end CrossingPointAndCaptureBarrierFor
